import Mathlib

/-!
# False slow atoms from tilted polarisation in photofragment imaging

Photodissociation of O₂, at rest at one point, gives atoms of speed va with angular distribution 1 + b·P₂(cos θ); b is the anisotropy, θ the angle from the polarisation axis. Displacement is velocity times the time tt, so the atoms lie on a sphere of radius r = tt·va. They are projected along y onto the xz plane; u = √(r² − x² − z²) is half the chord along the line of sight.

Inverse Abel transformation assumes cylindrical symmetry about z. Tilting the polarisation by the angle gg from z towards y breaks this symmetry and adds a term proportional to u to the image. A uniform ball of density B projects as 2Bu. The distribution at speed vv is tt³·vv² times the density integrated over solid angle. Images, densities and distributions are divided by the total number of atoms.
-/

open Real

namespace FalseSlowAtomsFromTiltedPolarisation

/-- For positive r and u, the image term (3b/2)·u²·sin²(gg)/r² divided by 2π·r·u equals 2u times 3b·sin²(gg)/(8πr³), the projection of a uniform ball of that density. -/
theorem tilt_term_equals_projection_of_uniform_ball (r u b gg : ℝ) (hr : 0 < r) (hu : 0 < u) :
    3 * b / 2 * u ^ 2 * (sin gg) ^ 2 / r ^ 2 / (2 * π * r * u) = 2 * u * 3 * b * (sin gg) ^ 2 / (8 * π * r ^ 3) := by
  field_simp
  ring

/-- For positive tt, vv and va, the apparent ball's density 3b·sin²(gg)/(8π(tt·va)³), multiplied by 4π·tt³·vv² to give the speed distribution inside the ball, equals 3f·vv²/va³ with f = b·sin²(gg)/2. -/
theorem apparent_ball_speed_distribution_is_quadratic (tt vv va b gg : ℝ) (htt : 0 < tt) (hvv : 0 < vv) (hva : 0 < va) :
    tt ^ 3 * vv ^ 2 * 4 * π * 3 * b * (sin gg) ^ 2 / (8 * π * (tt * va) ^ 3) = 3 * (b * (sin gg) ^ 2 / 2) * vv ^ 2 / va ^ 3 := by
  field_simp
  ring

end FalseSlowAtomsFromTiltedPolarisation
